import Mathlib

/-!
# Energy of an infinite chain of polarisable dipoles

Identical point dipoles lie head to tail at spacing a on an infinite line. Each has permanent axial moment p0 and linear axial polarisability al. A common moment m produces the field Tc·m at each site, where Tc = 4ζ(3)k/a³ and k = 1/(4πε₀); the theorems treat Tc as a positive constant. With x = al·Tc ≠ 1, the self-consistent total moment is ms = p0/(1 − x). Inducing a moment m − p0 costs (m − p0)²/(2·al). Two dipoles of moment m at distance r have the energy −2k·m²/r³.

Energies per molecule are measured from isolated molecules. Uzero = −Tc·p0²/2 belongs to the unpolarisable chain. Uw = −Tc·ms²/2 is the interaction energy of the polarised molecules, which is wrong as a total energy because it omits the polarisation cost. Ur = −Tc·p0·ms/2 is the correct energy. An energy's cooperative part is its difference from Uzero.
-/

open Real

namespace EnergyOfAnInfiniteChainOf

/-- The moment ms = p0/(1 − al·Tc) equals the permanent moment plus the moment induced by the chain's field Tc·ms. -/
theorem moment_is_self_consistent (p0 al Tc ms : ℝ) (hp0 : 0 < p0) (hal : 0 < al) (hTc : 0 < Tc) (hne : 1 - al * Tc ≠ 0)
    (ems : ms = p0 / (1 - al * Tc)) :
    p0 + al * Tc * ms = ms := by
  subst ems
  field_simp
  ring

/-- The wrong energy Uw, which counts only the interaction of the polarised molecules, equals the energy of the unpolarisable chain divided by (1 − al·Tc)². -/
theorem wrong_energy_in_terms_of_unpolarisable_energy (p0 al Tc ms Uw Uzero : ℝ) (hp0 : 0 < p0) (hal : 0 < al) (hTc : 0 < Tc)
    (hne : 1 - al * Tc ≠ 0) (hne1 : (1 - al * Tc) ^ 2 ≠ 0) (ems : ms = p0 / (1 - al * Tc))
    (eUw : Uw = (-Tc) * ms ^ 2 / 2) (eUzero : Uzero = (-Tc) * p0 ^ 2 / 2) :
    Uw = Uzero / (1 - al * Tc) ^ 2 := by
  subst eUzero eUw ems
  field_simp

/-- At zero polarisability, the derivative of the wrong energy with respect to the polarisability is −(Tc·p0)², minus the square of the field of the permanent moments. -/
theorem wrong_energy_slope_at_zero_polarisability (p0 Tc : ℝ) (hp0 : 0 < p0) (hTc : 0 < Tc) (hne : 1 - 0 * Tc ≠ 0) :
    deriv (fun al ↦ (-Tc) * (p0 / (1 - al * Tc)) ^ 2 / 2) 0 = -(Tc * p0) ^ 2 := by
  have hder : HasDerivAt (fun al ↦ (-Tc) * (p0 / (1 - al * Tc)) ^ 2 / 2) _ 0 :=
    ((((hasDerivAt_const _ p0).fun_div (((hasDerivAt_id' _).mul_const Tc).const_sub 1) (by positivity)).fun_pow 2).const_mul (-Tc)).div_const 2
  rw [hder.deriv]
  ring

/-- The energy −2k·m²/r³ of two head-to-tail dipoles has the derivative 6k·m²/r⁴ with respect to their distance r, the magnitude of their attraction. -/
theorem pair_energy_derivative_in_distance (m k r : ℝ) (hm : 0 < m) (hk : 0 < k) (hr : 0 < r) :
    deriv (fun r ↦ (-2) * k * m ^ 2 / r ^ 3) r = 6 * k * m ^ 2 / r ^ 4 := by
  have hder : HasDerivAt (fun r ↦ (-2) * k * m ^ 2 / r ^ 3) _ r :=
    (hasDerivAt_const _ ((-2) * k * m ^ 2)).fun_div ((hasDerivAt_id' _).fun_pow 3) (by positivity)
  rw [hder.deriv]
  field_simp
  ring

/-- For a uniform trial moment m, the interaction energy plus the polarisation cost per molecule has the derivative (1 − al·Tc)(m − ms)/al with respect to m. -/
theorem trial_energy_derivative_in_moment (p0 al Tc m ms : ℝ) (hp0 : 0 < p0) (hal : 0 < al) (hTc : 0 < Tc) (hm : 0 < m)
    (hne : 1 - al * Tc ≠ 0) (ems : ms = p0 / (1 - al * Tc)) :
    deriv (fun m ↦ (-Tc) * m ^ 2 / 2 + (m - p0) ^ 2 / (2 * al)) m = (1 - al * Tc) * (m - ms) / al := by
  subst ems
  have hder : HasDerivAt (fun m ↦ (-Tc) * m ^ 2 / 2 + (m - p0) ^ 2 / (2 * al)) _ m :=
    ((((hasDerivAt_id' _).fun_pow 2).const_mul (-Tc)).div_const 2).fun_add ((((hasDerivAt_id' _).sub_const p0).fun_pow 2).div_const (2 * al))
  rw [hder.deriv]
  grind

/-- At the self-consistent moment, the polarisation cost per molecule equals Tc·ms·(ms − p0)/2. -/
theorem polarisation_cost_at_self_consistent_moment (p0 al Tc ms : ℝ) (hp0 : 0 < p0) (hal : 0 < al) (hTc : 0 < Tc) (hne : 1 - al * Tc ≠ 0)
    (ems : ms = p0 / (1 - al * Tc)) :
    (ms - p0) ^ 2 / (2 * al) = Tc * ms * (ms - p0) / 2 := by
  subst ems
  field_simp
  ring

/-- At the self-consistent moment, the interaction energy and the polarisation cost add up to −Tc·p0·ms/2 per molecule. -/
theorem interaction_plus_polarisation_cost_eq_correct_energy (p0 al Tc ms : ℝ) (hp0 : 0 < p0) (hal : 0 < al) (hTc : 0 < Tc) (hne : 1 - al * Tc ≠ 0)
    (ems : ms = p0 / (1 - al * Tc)) :
    (-Tc) * ms ^ 2 / 2 + (ms - p0) ^ 2 / (2 * al) = (-Tc) * p0 * ms / 2 := by
  subst ems
  grind

/-- The correct energy Ur equals the energy of the unpolarisable chain divided by 1 − al·Tc. -/
theorem correct_energy_in_terms_of_unpolarisable_energy (p0 al Tc ms Ur Uzero : ℝ) (hp0 : 0 < p0) (hal : 0 < al) (hTc : 0 < Tc)
    (hne : 1 - al * Tc ≠ 0) (ems : ms = p0 / (1 - al * Tc)) (eUr : Ur = (-Tc) * p0 * ms / 2)
    (eUzero : Uzero = (-Tc) * p0 ^ 2 / 2) :
    Ur = Uzero / (1 - al * Tc) := by
  subst eUzero eUr ems
  ring

/-- At zero polarisability, the derivative of the correct energy with respect to the polarisability is −(Tc·p0)²/2, minus half the square of the field of the permanent moments. -/
theorem correct_energy_slope_at_zero_polarisability (p0 Tc : ℝ) (hp0 : 0 < p0) (hTc : 0 < Tc) (hne : 1 - 0 * Tc ≠ 0) :
    deriv (fun al ↦ (-Tc) * p0 * (p0 / (1 - al * Tc)) / 2) 0 = (-(Tc * p0) ^ 2) / 2 := by
  have hder : HasDerivAt (fun al ↦ (-Tc) * p0 * (p0 / (1 - al * Tc)) / 2) _ 0 :=
    (((hasDerivAt_const _ p0).fun_div (((hasDerivAt_id' _).mul_const Tc).const_sub 1) (by positivity)).const_mul ((-Tc) * p0)).div_const 2
  rw [hder.deriv]
  ring

/-- The ratio of the wrong energy to the correct energy equals the ratio of the total moment to the permanent moment. -/
theorem wrong_to_correct_energy_ratio_eq_moment_ratio (p0 al Tc ms Ur Uw : ℝ) (hp0 : 0 < p0) (hal : 0 < al) (hTc : 0 < Tc)
    (hne : 1 - al * Tc ≠ 0) (hne1 : Ur ≠ 0) (ems : ms = p0 / (1 - al * Tc))
    (eUr : Ur = (-Tc) * p0 * ms / 2) (eUw : Uw = (-Tc) * ms ^ 2 / 2) :
    Uw / Ur = ms / p0 := by
  subst eUw eUr ems
  field_simp

/-- The cooperative parts of the wrong and the correct energy, which in units of Uzero are 1/(1 − x)² − 1 and 1/(1 − x) − 1, have the ratio (2 − x)/(1 − x). -/
theorem ratio_of_cooperative_parts (x : ℝ) (hx : 0 < x) (hne : 1 / (1 - x) - 1 ≠ 0) (hne1 : (1 - x) ^ 2 ≠ 0)
    (hne2 : 1 - x ≠ 0) :
    (1 / (1 - x) ^ 2 - 1) / (1 / (1 - x) - 1) = (2 - x) / (1 - x) := by
  grind

/-- Subtracting 2 from the ratio (2 − x)/(1 − x) of the wrong to the correct cooperative part leaves x/(1 − x). -/
theorem ratio_of_cooperative_parts_minus_two (x : ℝ) (hx : 0 < x) (hne : 1 - x ≠ 0) :
    (2 - x) / (1 - x) - 2 = x / (1 - x) := by
  field_simp
  ring

end EnergyOfAnInfiniteChainOf
